import Mathlib

/-!
# Levelling of a liquid layer under a bending stamp: volume flux and second harmonic

An incompressible Newtonian liquid of viscosity η fills the thin gap h(x,t), of mean h₀, between a rigid substrate and an elastic plate of bending rigidity D. Lubrication flow is assumed. Volume conservation reads ∂h/∂t = −∂q/∂x, with x the lateral position and q the flux per unit width.

In the first theorem the gap is h = h₀ + a(t) cos(ks·x), ks is the wavenumber, and A is the rate da/dt.

In the second, h/h₀ = 1 + ε cos(ks·x) + b cos(2·ks·x), and T = Γt is dimensionless time, with Γ = D·h₀³·ks⁶/(12η). For small ripples the film equation gives, at leading order, ε = A exp(−T) and db/dT = −64b − 3ε², both taken as premises. Here A is the initial relative amplitude ε(0), and w is the coefficient of the transient in b.
-/

open Real

namespace LevellingOfALiquidLayerUnder

/-- For positive x, A and ks, the flux q = −(A/ks) sin(ks·x) satisfies −∂q/∂x = A cos(ks·x), which is the rate of change of the gap when the ripple amplitude changes at the rate A. -/
theorem sinusoidal_flux_satisfies_volume_conservation (x A ks : ℝ) (hx : 0 < x) (hA : 0 < A) (hks : 0 < ks) :
    -deriv (fun x ↦ (-(A / ks)) * sin (ks * x)) x = A * cos (ks * x) := by
  have hder : HasDerivAt (fun x ↦ (-(A / ks)) * sin (ks * x)) _ x :=
    ((hasDerivAt_id' _).const_mul ks).sin.const_mul (-(A / ks))
  rw [hder.deriv]
  field_simp

/-- With ε = A exp(−T), A > 0 and any w, the second-harmonic amplitude b = −(3/62)ε² + w exp(−64T) satisfies db/dT = −64b − 3ε² at every time T > 0. -/
theorem second_harmonic_solves_amplitude_equation (T A w : ℝ) (hT : 0 < T) (hA : 0 < A) :
    deriv (fun T ↦ (-3) / 62 * (A * exp (-T)) ^ 2 + w * exp ((-64) * T)) T = (-64) * ((-3) / 62 * (A * exp (-T)) ^ 2 + w * exp ((-64) * T)) - 3 * (A * exp (-T)) ^ 2 := by
  have hder : HasDerivAt (fun T ↦ (-3) / 62 * (A * exp (-T)) ^ 2 + w * exp ((-64) * T)) _ T :=
    ((((hasDerivAt_id' _).fun_neg.exp.const_mul A).fun_pow 2).const_mul ((-3) / 62)).fun_add (((hasDerivAt_id' _).const_mul (-64)).exp.const_mul w)
  rw [hder.deriv]
  ring

end LevellingOfALiquidLayerUnder
